import Mathlib

/-!
# Germanium enrichment of a SiGe layer by oxidation

A SiGe layer of fixed area lies on a buried oxide that no atom crosses. Oxidation from above removes Si and no Ge. The initial Ge atomic fraction is q.

In the first theorem the layer is uniform and its atomic density constant; tt is the initial layer thickness and s the thickness removed.

In the second, the layer is uniform and the volume per atom is proportional to 1 + b·x at Ge fraction x; w is the remaining thickness divided by the initial one.

In the third, the atomic density is constant and Ge diffuses with constant coefficient D. The height above the buried oxide is z, and the oxidation front at z = hh recedes into the alloy at speed v. The number p = v·hh/D is held constant during thinning, so v ∝ 1/hh. The Ge profile that keeps its shape is then, up to a constant factor, exp(p·z²/(2·hh²))/hh.
-/

open Real

namespace GermaniumEnrichmentOfASigeLayer

/-- The Ge thickness q·tt divided by the sum of the Ge thickness and the remaining Si thickness equals q·tt divided by the remaining layer thickness tt − s. -/
theorem ge_fraction_after_si_removal (q tt s : ℝ) (hq : 0 < q) (htt : 0 < tt) (hs : 0 < s)
    (hne : q * tt + (1 - q) * tt - s ≠ 0) (hne1 : tt - s ≠ 0) :
    q * tt / (q * tt + (1 - q) * tt - s) = q * tt / (tt - s) := by
  ring

/-- At b = 0, the derivative of the final Ge fraction with respect to b is the final fraction q/w for equal atomic volumes, times its excess over the initial fraction q. -/
theorem deriv_final_ge_fraction_wrt_volume_coefficient (q w : ℝ) (hq : 0 < q) (hw : 0 < w) (hne : w - 0 * q * (1 - w) ≠ 0) :
    deriv (fun b ↦ q / (w - b * q * (1 - w))) 0 = q / w * (q / w - q) := by
  have hder : HasDerivAt (fun b ↦ q / (w - b * q * (1 - w))) _ 0 :=
    (hasDerivAt_const _ q).fun_div ((((hasDerivAt_id' _).mul_const q).mul_const (1 - w)).const_sub w) (by positivity)
  rw [hder.deriv]
  field_simp
  ring

/-- At the oxidation front z = hh, the derivative of the Ge profile with respect to z is p/hh times the value of the profile there. -/
theorem ge_profile_gradient_at_oxidation_front (p hh : ℝ) (hp : 0 < p) (hhh : 0 < hh) :
    deriv (fun z ↦ exp (p * z ^ 2 / (2 * hh ^ 2)) / hh) hh = p / hh * exp (p / 2) / hh := by
  have hder : HasDerivAt (fun z ↦ exp (p * z ^ 2 / (2 * hh ^ 2)) / hh) _ hh :=
    ((((hasDerivAt_id' _).fun_pow 2).const_mul p).div_const (2 * hh ^ 2)).exp.div_const hh
  rw [hder.deriv]
  field_simp
  ring

end GermaniumEnrichmentOfASigeLayer
